import Mathlib

/-!
# Berendsen barostat: linear step factor and pressure scale

Once per time step Δt, a Berendsen barostat multiplies the volume by 1 − (κ_in·Δt/τ)(P₀ − P), where P is the pressure, P₀ the target, τ the coupling time and κ_in the compressibility entered as input. The sample is isotropic, at fixed temperature, with constant true compressibility κ > 0, and its pressure follows its volume without lag or noise. One step then sends the dimensionless offset x = κ(P − P₀) to x − ln(1 + hx), where h = Δt/τ_eff and τ_eff = τκ/κ_in. The nonlinearity is controlled by the product hx.

In the theorems, x is this dimensionless offset, hh is h, ks is κ, kis is κ_in, ts is τ, ds is Δt, and ps is the pressure offset P − P₀. All but x are assumed positive.
-/

open Real

namespace BerendsenBarostatLinearStepFactorAnd

/-- For h > 0, the one-step map x ↦ x − ln(1 + hx) has derivative 1 − h with respect to x at zero offset, x = 0. -/
theorem step_map_slope_at_zero_offset (hh : ℝ) (hhh : 0 < hh) :
    deriv (fun x ↦ x - log (1 + hh * x)) 0 = 1 - hh := by
  have hder : HasDerivAt (fun x ↦ x - log (1 + hh * x)) _ 0 :=
    (hasDerivAt_id' _).fun_sub ((((hasDerivAt_id' _).const_mul hh).const_add 1).log (by positivity))
  rw [hder.deriv]
  ring

/-- For a pressure above the target, the product hx = (Δt/τ_eff)·κ(P − P₀) equals (P − P₀)/P∗, where the pressure scale P∗ = τ/(κ_in·Δt) does not contain the true compressibility κ. -/
theorem nonlinearity_parameter_eq_offset_over_pressure_scale (ks kis ts ds ps : ℝ) (hks : 0 < ks) (hkis : 0 < kis) (hts : 0 < ts) (hds : 0 < ds)
    (hps : 0 < ps) :
    ds / (ts * ks / kis) * (ks * ps) = ps / (ts / (kis * ds)) := by
  field_simp

end BerendsenBarostatLinearStepFactorAnd
